import Mathlib

/-!
# Elastic relaxation of a strained layer with a rippled surface

A coherent strained layer lies on an infinitely deep substrate. Both are isotropic and linearly elastic, with the same shear modulus G, Young's modulus Ys and Poisson's ratio nu. The flat layer carries the equal biaxial stress sg. Its surface is rippled to the height a·cos(k·x), with amplitude a and wavenumber k; x runs along the surface, and z points out of the solid from the mean surface z = 0.

In plane strain, the ripple adds the displacement

u_x = (A + B·k·z)·exp(k·z)·sin(k·x),
u_z = ((3 − 4·nu)·B − A − B·k·z)·exp(k·z)·cos(k·x),

with coefficients A and B. To second order in a, the elastic energy change per mean area is taken as

G·k·(A² − (3 − 4·nu)·A·B + (1 − nu)·(3 − 4·nu)·B²) + sg·a·k·A/2.
-/

open Real

namespace ElasticRelaxationOfAStrainedLayer

/-- For positive A and B, the added displacement has the shear stress G·(∂u_x/∂z + ∂u_z/∂x) = 2·G·k·(A − (1 − 2·nu)·B)·sin(k·x) at z = 0. -/
theorem shear_stress_at_mean_surface_for_positive_coefficients (x k A B G nu : ℝ) (hk : 0 < k) (hA : 0 < A) (hB : 0 < B) (hG : 0 < G) (hnu : 0 < nu) :
    G * (deriv (fun z ↦ (A + B * k * z) * exp (k * z) * sin (k * x)) 0 + deriv (fun x ↦ ((3 - 4 * nu) * B - A - B * k * 0) * exp (k * 0) * cos (k * x)) x) = 2 * G * k * (A - (1 - 2 * nu) * B) * sin (k * x) := by
  have hder1 : HasDerivAt (fun z ↦ (A + B * k * z) * exp (k * z) * sin (k * x)) _ 0 :=
    ((((hasDerivAt_id' _).const_mul (B * k)).const_add A).fun_mul ((hasDerivAt_id' _).const_mul k).exp).mul_const (sin (k * x))
  have hder2 : HasDerivAt (fun x ↦ ((3 - 4 * nu) * B - A - B * k * 0) * exp (k * 0) * cos (k * x)) _ x :=
    ((hasDerivAt_id' _).const_mul k).cos.const_mul (((3 - 4 * nu) * B - A - B * k * 0) * exp (k * 0))
  rw [hder1.deriv, hder2.deriv]
  simp
  ring

/-- For A = −(1 − nu)·sg·a/G and B = −sg·a/(2·G), the elastic energy change per mean area is −(1 − nu)·sg²·a²·k/(4·G). -/
theorem elastic_energy_change_at_given_coefficients (k G a sg nu : ℝ) (hk : 0 < k) (hG : 0 < G) (ha : 0 < a) (hsg : 0 < sg) (hnu : 0 < nu) :
    G * k * (((-(1 - nu)) * sg * a / G) ^ 2 - (3 - 4 * nu) * ((-(1 - nu)) * sg * a / G) * ((-sg) * a / (2 * G)) + (1 - nu) * (3 - 4 * nu) * ((-sg) * a / (2 * G)) ^ 2) + sg * a * k * ((-(1 - nu)) * sg * a / G) / 2 = (-(1 - nu)) * sg ^ 2 * a ^ 2 * k / (4 * G) := by
  field_simp
  ring

/-- With the shear modulus G = Ys/(2·(1 + nu)), the factor (1 − nu)·sg²/G equals 2·(1 − nu²)·sg²/Ys. -/
theorem elastic_factor_in_terms_of_youngs_modulus (sg Ys nu : ℝ) (hsg : 0 < sg) (hYs : 0 < Ys) (hnu : 0 < nu) :
    (1 - nu) * sg ^ 2 / (Ys / (2 * (1 + nu))) = 2 * (1 - nu ^ 2) * sg ^ 2 / Ys := by
  field_simp
  ring

end ElasticRelaxationOfAStrainedLayer
